import Mathlib

/-!
# Gauge dependence of the exchange-hole curvature in a slowly varying electron gas

In an electron gas, the exchange energy of a pair at r + w·u and r + (w−1)·u is assigned to r; the real number w fixes the gauge. For one spin with density n (nn) and τ = Σ|∇φ|² over real occupied orbitals φ, the spherically averaged exchange hole is −(n + Qu² + …). Its curvature Q is taken as given:
6Q = 2(w² − w + 1/2)∇²n − 2τ + (2w−1)²|∇n|²/(2n).
Here kk is the local Fermi wave number k = (6π²n)^(1/3), Ps = |∇n|²/(k²n²) and Ls = ∇²n/(k²n). A slowly varying gas is modelled by τ = k²n(3/5 + aa·Ps + bb·Ls), with constants aa and bb. Further, ls = (2w−1)² is the gauge parameter, tt a parameter shift, and Wmod the model's dimensionless curvature 6Q/(k²n). The quantities nn, kk, Ps, Ls, aa, bb, ls and tt are assumed positive.
-/

open Real

namespace GaugeDependenceOfTheExchangeHole

/-- Inserting the model for τ into the curvature formula gives 6Q/(k²n) = −6/5 + A·Ps + B·Ls, with A = (2w−1)²/2 − 2·aa and B = (1 + (2w−1)²)/2 − 2·bb. -/
theorem dimensionless_curvature_in_gradient_model (w nn kk Ps Ls aa bb : ℝ) (hnn : 0 < nn) (hkk : 0 < kk) (hPs : 0 < Ps) (hLs : 0 < Ls)
    (haa : 0 < aa) (hbb : 0 < bb) :
    (2 * (w ^ 2 - w + 1 / 2) * Ls * kk ^ 2 * nn - 2 * kk ^ 2 * nn * (3 / 5 + aa * Ps + bb * Ls) + (2 * w - 1) ^ 2 * Ps * kk ^ 2 * nn / 2) / (kk ^ 2 * nn) = (-6) / 5 + ((2 * w - 1) ^ 2 / 2 - 2 * aa) * Ps + ((1 + (2 * w - 1) ^ 2) / 2 - 2 * bb) * Ls := by
  field_simp
  ring

/-- Raising the gauge parameter ls by 4·tt and both coefficients aa and bb by tt leaves the dimensionless curvature Wmod unchanged. -/
theorem curvature_invariant_under_joint_parameter_shift (Ps Ls aa bb ls tt Wmod : ℝ) (hPs : 0 < Ps) (hLs : 0 < Ls) (haa : 0 < aa) (hbb : 0 < bb)
    (hls : 0 < ls) (htt : 0 < tt)
    (eWmod : Wmod = (-6) / 5 + (ls / 2 - 2 * aa) * Ps + ((1 + ls) / 2 - 2 * bb) * Ls) :
    (-6) / 5 + ((ls + 4 * tt) / 2 - 2 * (aa + tt)) * Ps + ((1 + ls + 4 * tt) / 2 - 2 * (bb + tt)) * Ls = Wmod := by
  subst eWmod
  ring

/-- The dimensionless curvature with gauge parameter ls, minus that of the same gas with gauge parameter 1, equals (ls − 1)(Ps + Ls)/2, which contains neither aa nor bb. -/
theorem curvature_difference_between_gauges (Ps Ls aa bb ls Wmod : ℝ) (hPs : 0 < Ps) (hLs : 0 < Ls) (haa : 0 < aa) (hbb : 0 < bb)
    (hls : 0 < ls)
    (eWmod : Wmod = (-6) / 5 + (ls / 2 - 2 * aa) * Ps + ((1 + ls) / 2 - 2 * bb) * Ls) :
    Wmod - ((-6) / 5 + (1 / 2 - 2 * aa) * Ps + ((1 + 1) / 2 - 2 * bb) * Ls) = (ls - 1) * (Ps + Ls) / 2 := by
  subst eWmod
  ring

/-- When 4·bb − 1 is substituted for the gauge parameter, the Laplacian term drops out and the dimensionless curvature equals −6/5 + (2·bb − 2·aa − 1/2)·Ps. -/
theorem laplacian_term_vanishes_at_special_gauge_parameter (Ps Ls aa bb : ℝ) (hPs : 0 < Ps) (hLs : 0 < Ls) (haa : 0 < aa) (hbb : 0 < bb) :
    (-6) / 5 + ((4 * bb - 1) / 2 - 2 * aa) * Ps + ((1 + (4 * bb - 1)) / 2 - 2 * bb) * Ls = (-6) / 5 + (2 * bb - 2 * aa - 1 / 2) * Ps := by
  ring

end GaugeDependenceOfTheExchangeHole
